import Mathlib

/-!
# Infrared permittivity of a cubic crystal with one polar mode

A cubic crystal such as GaP has one infrared-active lattice mode and is treated as undamped, nonmagnetic and free of mobile charge. Its relative permittivity at angular frequency ω is taken as ε(ω) = ε_∞ + (ε_s − ε_∞)ω_TO²/(ω_TO² − ω²). The longitudinal optical frequency ω_LO is the one at which ε(ω) vanishes.

In the theorems, w is the angular frequency ω of the field, wT the transverse optical angular frequency ω_TO, es the static relative permittivity ε_s, ei the high-frequency relative permittivity ε_∞, and epsw the relative permittivity ε(ω) at the frequency w.
-/

open Real

namespace InfraredPermittivityOfACubicCrystal

/-- At zero frequency, the expression for the relative permittivity takes the static value es. -/
theorem permittivity_at_zero_frequency_eq_static (wT ei es : ℝ) (hwT : 0 < wT) (hei : 0 < ei) (hes : 0 < es) (hne : wT ^ 2 - 0 ^ 2 ≠ 0) :
    ei + (es - ei) * wT ^ 2 / (wT ^ 2 - 0 ^ 2) = es := by
  field_simp
  ring

/-- The squared longitudinal optical frequency, written as wT² + (es − ei)·wT²/ei, equals the Lyddane-Sachs-Teller form wT²·es/ei. -/
theorem longitudinal_frequency_sq_eq_lyddane_sachs_teller (wT ei es : ℝ) (hwT : 0 < wT) (hei : 0 < ei) (hes : 0 < es) :
    wT ^ 2 + (es - ei) * wT ^ 2 / ei = wT ^ 2 * es / ei := by
  field_simp
  ring

/-- Away from the transverse optical frequency, the relative permittivity equals ei·(ω_LO² − w²)/(wT² − w²), with ω_LO² written as wT²·es/ei. -/
theorem permittivity_eq_factored_form (w wT ei es epsw : ℝ) (hw : 0 < w) (hwT : 0 < wT) (hei : 0 < ei) (hes : 0 < es)
    (hne : wT ^ 2 - w ^ 2 ≠ 0) (eepsw : epsw = ei + (es - ei) * wT ^ 2 / (wT ^ 2 - w ^ 2)) :
    epsw = ei * (wT ^ 2 * es / ei - w ^ 2) / (wT ^ 2 - w ^ 2) := by
  subst eepsw
  field_simp
  ring

end InfraredPermittivityOfACubicCrystal
